import Mathlib

/-!
# Split-off holes in silicon: derivatives of the weight ratio and the density logarithm

The valence band of silicon is modelled with parabolic bands, Boltzmann statistics, and a split-off band at a constant offset Δ below the valence edge. All band-edge masses are constant. The effective valence density of states, divided by its free-electron value at the same temperature T, is then y = w₀ + w₁x with x = exp(−Δ/kT). The constant weight w₀ belongs to the heavy and light holes together, w₁ to the split-off holes.

In the first theorem, s1 and s2 are the values of x at the two temperatures where y is read, and tt is the second reading of y divided by the first. In the second theorem, p is the weight ratio w₁/w₀, and s1 and s2 are the values of x at the two temperatures where the intrinsic carrier density is read.
-/

open Real

namespace SplitOffHolesInSiliconDerivatives

/-- The split-off weight ratio w₁/w₀, written as (tt − 1)/(s2 − tt·s1), has the derivative (s2 − s1)/(s2 − tt·s1)² with respect to the density ratio tt, where s2 − tt·s1 is nonzero. -/
theorem deriv_weight_ratio_wrt_density_ratio (tt s1 s2 : ℝ) (htt : 0 < tt) (hs1 : 0 < s1) (hs2 : 0 < s2) (hne : s2 - tt * s1 ≠ 0)
    (hne1 : (s2 - tt * s1) ^ 2 ≠ 0) :
    deriv (fun tt ↦ (tt - 1) / (s2 - tt * s1)) tt = (s2 - s1) / (s2 - tt * s1) ^ 2 := by
  have hder : HasDerivAt (fun tt ↦ (tt - 1) / (s2 - tt * s1)) _ tt :=
    ((hasDerivAt_id' _).sub_const 1).fun_div (((hasDerivAt_id' _).mul_const s1).const_sub s2) hne
  rw [hder.deriv]
  ring

/-- The logarithm of the ratio of y at the second temperature to y at the first, ln((1 + p·s2)/(1 + p·s1)), has the derivative (s2 − s1)/((1 + p·s1)(1 + p·s2)) with respect to the weight ratio p. -/
theorem deriv_log_density_ratio_wrt_weight_ratio (p s1 s2 : ℝ) (hp : 0 < p) (hs1 : 0 < s1) (hs2 : 0 < s2) :
    deriv (fun p ↦ log ((1 + p * s2) / (1 + p * s1))) p = (s2 - s1) / ((1 + p * s1) * (1 + p * s2)) := by
  have hder : HasDerivAt (fun p ↦ log ((1 + p * s2) / (1 + p * s1))) _ p :=
    ((((hasDerivAt_id' _).mul_const s2).const_add 1).fun_div (((hasDerivAt_id' _).mul_const s1).const_add 1) (by positivity)).log (by positivity)
  rw [hder.deriv]
  field_simp
  ring

end SplitOffHolesInSiliconDerivatives
